import Mathlib

/-!
# Electron density at a hard wall: Boltzmann profile and first Fermi–Dirac correction

Non-interacting electrons of effective mass m and degeneracy g fill the half space z > 0 beside a hard wall at z = 0. The potential is flat, and the density n tends to n₀ far from the wall. The unit of length is ℓ = ħ/√(2mkT).

In the density-gradient equation with Boltzmann statistics, s = √(n/n₀) obeys s″ = (2r/ℓ²) s ln s, where primes are derivatives in z and r is the dimensionless parameter dividing the gradient term. Its first integral is s′² = (r/ℓ²)(2s² ln s − s² + 1).

For the quantum-mechanical gas, w = exp(−z²/(2ℓ²)). The Boltzmann profile is n/n₀ = 1 − w². The first Fermi–Dirac correction to n/n₀ at fixed n₀ is (y/2^(3/2))(w − w²), with y = n₀λ³/g and λ = 2√π ℓ.
-/

open Real

namespace ElectronDensityAtAHardWall

/-- For s > 0, half the derivative with respect to s of 2s² ln s − s² + 1, the squared slope s′² in units of r/ℓ², is 2s ln s. This is the density-gradient expression for s″ in the same units. -/
theorem half_deriv_of_squared_slope_eq_curvature (s : ℝ) (hs : 0 < s) :
    deriv (fun s ↦ 2 * s ^ 2 * log s - s ^ 2 + 1) s / 2 = 2 * s * log s := by
  have hder : HasDerivAt (fun s ↦ 2 * s ^ 2 * log s - s ^ 2 + 1) _ s :=
    (((((hasDerivAt_id' _).fun_pow 2).const_mul 2).fun_mul ((hasDerivAt_id' _).log (by positivity))).fun_sub ((hasDerivAt_id' _).fun_pow 2)).add_const 1
  rw [hder.deriv]
  field_simp
  ring

/-- Away from the wall, the first Fermi–Dirac correction divided by the Boltzmann profile is w/(1 + w), in units of y/2^(3/2). -/
theorem fermi_correction_relative_to_boltzmann_profile (w : ℝ) (hw : 0 < w) (hne : 1 - w ^ 2 ≠ 0) :
    (w - w ^ 2) / (1 - w ^ 2) = w / (1 + w) := by
  field_simp
  ring

end ElectronDensityAtAHardWall
